import Mathlib

/-!
# BDF2 on a geometric time grid: the coefficients and the slope of the parasitic root

The tail current I of a model silicon power switch obeys dI/dt = −I/τ, with carrier lifetime τ. It is integrated on a geometric time grid whose steps hₙ = tₙ − tₙ₋₁ have the constant ratio r = hₙ/hₙ₋₁ > 0. The BDF2 method puts a parabola through the last three values and equates its slope at tₙ to the right-hand side.

Here hs is the latest step hₙ, so the preceding step is hs/r, and x = t − tₙ is time measured from the newest grid point. The values ya, yb, yc, taken positive, are the currents Iₙ₋₂, Iₙ₋₁, Iₙ at x = −hs − hs/r, −hs and 0.

With the right-hand side set to zero (τ → ∞), each step multiplies the increment of an error by the parasitic root z = r²/(1 + 2r).
-/

open Real

namespace BdfOnAGeometricTimeGrid

/-- The slope at x = 0 of the parabola through the last three current values, multiplied by the latest step hs, equals (1 + 2r)/(1 + r) · yc − (1 + r) · yb + r²/(1 + r) · ya. -/
theorem bdf2_coefficients_from_parabola_slope (r hs ya yb yc : ℝ) (hr : 0 < r) (hhs : 0 < hs) (hya : 0 < ya) (hyb : 0 < yb)
    (hyc : 0 < yc) :
    hs * deriv (fun x ↦ yc * (x + hs) * (x + hs + hs / r) / (hs * (hs + hs / r)) - yb * x * (x + hs + hs / r) / (hs ^ 2 / r) + ya * x * (x + hs) / ((hs + hs / r) * (hs / r))) 0 = (1 + 2 * r) / (1 + r) * yc - (1 + r) * yb + r ^ 2 / (1 + r) * ya := by
  have hder : HasDerivAt (fun x ↦ yc * (x + hs) * (x + hs + hs / r) / (hs * (hs + hs / r)) - yb * x * (x + hs + hs / r) / (hs ^ 2 / r) + ya * x * (x + hs) / ((hs + hs / r) * (hs / r))) _ 0 :=
    ((((((hasDerivAt_id' _).add_const hs).const_mul yc).fun_mul (((hasDerivAt_id' _).add_const hs).add_const (hs / r))).div_const (hs * (hs + hs / r))).fun_sub ((((hasDerivAt_id' _).const_mul yb).fun_mul (((hasDerivAt_id' _).add_const hs).add_const (hs / r))).div_const (hs ^ 2 / r))).fun_add ((((hasDerivAt_id' _).const_mul ya).fun_mul ((hasDerivAt_id' _).add_const hs)).div_const ((hs + hs / r) * (hs / r)))
  rw [hder.deriv]
  field_simp
  ring

/-- For r > 0, the derivative of the parasitic root z = r²/(1 + 2r) with respect to the step ratio r is 2r(1 + r)/(1 + 2r)². -/
theorem parasitic_root_derivative_in_step_ratio (r : ℝ) (hr : 0 < r) :
    deriv (fun r ↦ r ^ 2 / (1 + 2 * r)) r = 2 * r * (1 + r) / (1 + 2 * r) ^ 2 := by
  have hder : HasDerivAt (fun r ↦ r ^ 2 / (1 + 2 * r)) _ r :=
    ((hasDerivAt_id' _).fun_pow 2).fun_div (((hasDerivAt_id' _).const_mul 2).const_add 1) (by positivity)
  rw [hder.deriv]
  ring

end BdfOnAGeometricTimeGrid
